import Mathlib

/-!
# Alignment of the Ba 4d₅/₂ vacancy and Auger anisotropy for Jf = 0

Linearly polarised light ejects a 4d₅/₂ electron from a free, closed-subshell Ba atom (dipole approximation, other electrons frozen, radial integrals independent of the photoelectron's j). The vacancy (J = 5/2) Auger-decays in a separate step, with angular distribution proportional to 1+βP₂(cos θ), where β = α₂A₂₀. The angle θ and all projections refer to the polarisation axis.

The following is taken as given. In the orbital with projection M (written z), spin projection ±1/2 has probability 1/2±M/5. With u the mean squared orbital projection, the vacancy populations are p_M = xs(4−u)/12 + (1−xs)(9−u)/42, where xs is the photoelectron's p-wave share and 1−xs its f-wave share. The alignment is A₂₀ = Σ p_M·t₂(M), with t₂(M) = √5⟨J,M;2,0|J,M⟩. The values of t₂ at |M| = 1/2, 3/2, 5/2 are t1, t3, t5, and s14 is √14. For final-ion angular momentum Jf = 0, the decay parameter α₂ equals t1.
-/

open Real

namespace AlignmentOfTheBaDVacancy

/-- In the 4d₅/₂ orbital with projection z, the squares of the orbital projections z − 1/2 and z + 1/2, weighted with 1/2 + z/5 and 1/2 − z/5, add up to u = 3z²/5 + 1/4. -/
theorem mean_square_orbital_projection (z : ℝ) :
    (z - 1 / 2) ^ 2 * (1 / 2 + z / 5) + (z + 1 / 2) ^ 2 * (1 / 2 - z / 5) = 3 * z ^ 2 / 5 + 1 / 4 := by
  ring

/-- For a p-wave share xs > 0, the sum of p_M·t₂(M) over the six sublevels, with u = 2/5, 8/5, 4 at |M| = 1/2, 3/2, 5/2, is A₂₀ = −(4 + 10·xs)/(5√14). -/
theorem vacancy_alignment_from_p_wave_share (xs s14 t1 t3 t5 : ℝ) (hxs : 0 < xs) (es14 : s14 = √14) (et1 : t1 = (-4) / s14)
    (et3 : t3 = (-1) / s14) (et5 : t5 = 5 / s14) :
    2 * (t1 * (xs * (4 - 2 / 5) / 12 + (1 - xs) * (9 - 2 / 5) / 42) + t3 * (xs * (4 - 8 / 5) / 12 + (1 - xs) * (9 - 8 / 5) / 42) + t5 * (1 - xs) * 5 / 42) = (-(4 + 10 * xs)) / (5 * s14) := by
  subst et5 et3 et1 es14
  ring

/-- For xs > 0, the product of the decay parameter α₂ = −4/√14 of a Jf = 0 line and the alignment A₂₀ = −(4 + 10·xs)/(5√14) is β = (8 + 20·xs)/35. -/
theorem auger_anisotropy_for_final_angular_momentum_zero (xs s14 t1 : ℝ) (hxs : 0 < xs) (es14 : s14 = √14) (et1 : t1 = (-4) / s14) :
    t1 * ((-(4 + 10 * xs)) / (5 * s14)) = (8 + 20 * xs) / 35 := by
  subst et1 es14
  field_simp
  rw [Real.sq_sqrt (by positivity)]
  ring

end AlignmentOfTheBaDVacancy
